import Mathlib

/-!
# Coupled cluster doubles for a stretched two-electron bond

Two electrons occupy a symmetric bond with bonding orbital g and antibonding orbital u. Dl > 0 is half the energy of determinant u² minus half that of g²; Kx > 0 is the exchange integral coupling them. Coupled cluster doubles (CCD) built on g² gives the equation Kx + 2·Dl·ta − Kx·ta² = 0 for the doubles amplitude ta, with correlation energy Kx·ta. The lower-energy root is tm = (Dl − Rr)/Kx, where Rr = √(Dl² + Kx²). The occupation of u is −Kx·tm/Rr. Stretching the bond sends xx = Dl/Kx towards 0.

For the Hubbard dimer with hopping tau > 0 (matrix element −tau) and on-site repulsion Us > 0, Dl = 2·tau, Kx = Us/2, and g² has energy Us/2 − 2·tau; Ehub is the total energy. These expressions are taken as given; the theorems are algebra and calculus steps based on them.
-/

open Real

namespace CoupledClusterDoublesForAStretched

/-- At the lower-energy root tm, the derivative of the CCD residual Kx + 2·Dl·ta − Kx·ta² with respect to the amplitude ta equals 2·Rr. -/
theorem amplitude_equation_slope_at_lower_root (Dl Kx Rr tm : ℝ) (hDl : 0 < Dl) (hKx : 0 < Kx) (eRr : Rr = √(Dl ^ 2 + Kx ^ 2))
    (etm : tm = (Dl - Rr) / Kx) :
    deriv (fun ta ↦ Kx + 2 * Dl * ta - Kx * ta ^ 2) tm = 2 * Rr := by
  subst etm eRr
  have hder : HasDerivAt (fun ta ↦ Kx + 2 * Dl * ta - Kx * ta ^ 2) _ ((Dl - √(Dl ^ 2 + Kx ^ 2)) / Kx) :=
    (((hasDerivAt_id' _).const_mul (2 * Dl)).const_add Kx).fun_sub (((hasDerivAt_id' _).fun_pow 2).const_mul Kx)
  rw [hder.deriv]
  grind

/-- The expression −Kx·tm/Rr for the occupation of the antibonding orbital equals 1 − Dl/Rr. -/
theorem antibonding_occupation_closed_form (Dl Kx Rr tm : ℝ) (hDl : 0 < Dl) (hKx : 0 < Kx) (eRr : Rr = √(Dl ^ 2 + Kx ^ 2))
    (etm : tm = (Dl - Rr) / Kx) :
    (-Kx) * tm / Rr = 1 - Dl / Rr := by
  subst etm eRr
  field_simp
  ring

/-- For xx > 0, the antibonding occupation written as 1 − xx/√(1 + xx²) has the derivative −1/(√(1 + xx²))³ with respect to the ratio xx. -/
theorem antibonding_occupation_derivative (xx : ℝ) (hxx : 0 < xx) :
    deriv (fun xx ↦ 1 - xx / √(1 + xx ^ 2)) xx = -(1 / (√(1 + xx ^ 2)) ^ 3) := by
  have hder : HasDerivAt (fun xx ↦ 1 - xx / √(1 + xx ^ 2)) _ xx :=
    ((hasDerivAt_id' _).fun_div ((((hasDerivAt_id' _).fun_pow 2).const_add 1).sqrt (by positivity)) (by positivity)).const_sub 1
  rw [hder.deriv]
  field_simp
  rw [Real.sq_sqrt (by positivity)]
  ring

/-- For the Hubbard dimer, the reference energy Us/2 − 2·tau plus the CCD correlation energy at the lower-energy root equals Ehub = Us/2 − √(4·tau² + Us²/4). -/
theorem hubbard_dimer_ccd_total_energy (tau Us Ehub : ℝ) (htau : 0 < tau) (hUs : 0 < Us)
    (eEhub : Ehub = Us / 2 - √(4 * tau ^ 2 + Us ^ 2 / 4)) :
    Us / 2 - 2 * tau + Us / 2 * ((2 * tau - √((2 * tau) ^ 2 + (Us / 2) ^ 2)) / (Us / 2)) = Ehub := by
  subst eEhub
  field_simp
  ring

end CoupledClusterDoublesForAStretched
